import Mathlib

/-!
# Isotope disorder in diamond: mass variance and phonon linewidth

Diamond is treated as a harmonic crystal in which ¹²C and ¹³C occupy the sites independently and the force constants do not depend on isotope mass. The ¹³C fraction is y, the ¹²C fraction is u = 1 − y, and m = (M₁₃ − M₁₂)/M₁₂ is the relative mass difference. In units of M₁₂ the isotope masses are 1 and 1 + m, and the mean mass is 1 + y·m. The relative mass deviation of a site is 1 minus its mass over the mean mass; the mean square of this deviation is the mass variance, written gs in the linewidth theorem. There, w is the angular frequency of the mode, v the sound velocity of a Debye spectrum and V0 the volume per atom. The linewidth is the full width at half maximum in angular frequency, taken to second order in the mass deviation.
-/

open Real

namespace IsotopeDisorderInDiamondMassVariance

/-- For two isotopes, the mean square of the relative mass deviation is y(1 − y)m²/(1 + y·m)². -/
theorem mass_variance_of_two_isotopes (y m : ℝ) (hy : 0 < y) (hm : 0 < m) :
    (1 - y) * (1 - 1 / (1 + y * m)) ^ 2 + y * (1 - (1 + m) / (1 + y * m)) ^ 2 = y * (1 - y) * m ^ 2 / (1 + y * m) ^ 2 := by
  field_simp
  ring

/-- For two isotopes, the mean cube of the relative mass deviation is y(1 − y)(2y − 1)m³/(1 + y·m)³. -/
theorem third_moment_of_mass_deviation (y m : ℝ) (hy : 0 < y) (hm : 0 < m) :
    (1 - y) * (1 - 1 / (1 + y * m)) ^ 3 + y * (1 - (1 + m) / (1 + y * m)) ^ 3 = y * (1 - y) * (2 * y - 1) * m ^ 3 / (1 + y * m) ^ 3 := by
  field_simp
  ring

/-- The mass variance divided by y·m², written as (1 − y)/(1 + y·m)², has the derivative −(1 + 2m) with respect to the ¹³C fraction y at y = 0. -/
theorem slope_of_scaled_mass_variance_at_zero_heavy_fraction (m : ℝ) (hm : 0 < m) (hne : (1 + 0 * m) ^ 2 ≠ 0) :
    deriv (fun y ↦ (1 - y) / (1 + y * m) ^ 2) 0 = -(1 + 2 * m) := by
  have hder : HasDerivAt (fun y ↦ (1 - y) / (1 + y * m) ^ 2) _ 0 :=
    ((hasDerivAt_id' _).const_sub 1).fun_div ((((hasDerivAt_id' _).mul_const m).const_add 1).fun_pow 2) (by positivity)
  rw [hder.deriv]
  ring

/-- The mass variance divided by u·(m/(1 + m))², written as a function of the ¹²C fraction u, has the derivative −(1 − 2m/(1 + m)) at u = 0. -/
theorem slope_of_scaled_mass_variance_at_zero_light_fraction (m : ℝ) (hm : 0 < m) (hne : (1 - 0 * m / (1 + m)) ^ 2 ≠ 0) :
    deriv (fun u ↦ (1 - u) / (1 - u * m / (1 + m)) ^ 2) 0 = -(1 - 2 * m / (1 + m)) := by
  have hder : HasDerivAt (fun u ↦ (1 - u) / (1 - u * m / (1 + m)) ^ 2) _ 0 :=
    ((hasDerivAt_id' _).const_sub 1).fun_div (((((hasDerivAt_id' _).mul_const m).div_const (1 + m)).const_sub 1).fun_pow 2) (by positivity)
  rw [hder.deriv]
  ring

/-- At the ¹³C fraction y = 1/(2 + m), the mass variance equals m²/(4(1 + m)). -/
theorem mass_variance_at_heavy_fraction_one_over_two_add_m (m : ℝ) (hm : 0 < m) :
    1 / (2 + m) * (1 - 1 / (2 + m)) * m ^ 2 / (1 + 1 / (2 + m) * m) ^ 2 = m ^ 2 / (4 * (1 + m)) := by
  field_simp
  ring

/-- Inserting the Debye density of modes 3w²/(6π²v³/V0) into the linewidth (π/2)·gs·w² times the density of modes gives V0·gs·w⁴/(4πv³). -/
theorem linewidth_for_debye_spectrum (gs w v V0 : ℝ) (hgs : 0 < gs) (hw : 0 < w) (hv : 0 < v) (hV0 : 0 < V0) :
    π / 2 * gs * w ^ 2 * 3 * w ^ 2 / (6 * π ^ 2 * v ^ 3 / V0) = V0 * gs * w ^ 4 / (4 * π * v ^ 3) := by
  field_simp
  ring

end IsotopeDisorderInDiamondMassVariance
